import Mathlib

/-!
# Semiclassical ground state in the quartic double well of ammonia inversion

The umbrella motion of NH₃ or ND₃ is modelled as one-dimensional motion in the double well V(x) = V₀(1 − x²/b²)². Here x is the signed distance of the nitrogen atom from the plane of the rigid hydrogen triangle, the minima lie at x = ±b, mu is the reduced mass and w is the harmonic angular frequency at a minimum, so V₀ = mu·w²·b²/8. For 0 ≤ x ≤ b the under-barrier momentum p = √(2·mu·V) equals mu·w·(b² − x²)/(2b). For a barrier action much larger than ħ, the state localised at +b is written as a constant times f(x)·exp(−(1/ħ)∫ₓᵇ p dx′), with f(b) = 1. At energy ħw/2, the Schrödinger equation to first order in ħ requires f′/f = −(p′ + mu·w)/(2p), with derivatives taken in x. The inversion splitting contains the factor exp(A), where A = ∫₀ᵇ [mu·w/p − 1/(b − x)] dx. The theorems take x, b, mu and w positive.
-/

open Real

namespace SemiclassicalGroundStateInTheQuartic

/-- The square of p = mu·w·(b² − x²)/(2b) equals 2·mu·V(x) for the quartic double well with barrier height V₀ = mu·w²·b²/8. -/
theorem momentum_sq_eq_two_mul_mass_mul_potential (x b mu w : ℝ) (hx : 0 < x) (hb : 0 < b) (hmu : 0 < mu) (hw : 0 < w) :
    (mu * w * (b ^ 2 - x ^ 2) / (2 * b)) ^ 2 = 2 * mu * (mu * w ^ 2 * b ^ 2 / 8) * (1 - x ^ 2 / b ^ 2) ^ 2 := by
  field_simp
  ring

/-- Where p = mu·w·(b² − x²)/(2b) is nonzero, the amplitude f(x) = 2b/(b + x) satisfies f′/f = −(p′ + mu·w)/(2p). -/
theorem amplitude_satisfies_first_order_equation (x b mu w : ℝ) (hx : 0 < x) (hb : 0 < b) (hmu : 0 < mu) (hw : 0 < w)
    (hne : 2 * mu * w * (b ^ 2 - x ^ 2) / (2 * b) ≠ 0) :
    deriv (fun x ↦ 2 * b / (b + x)) x / (2 * b / (b + x)) = (-(deriv (fun x ↦ mu * w * (b ^ 2 - x ^ 2) / (2 * b)) x + mu * w)) / (2 * mu * w * (b ^ 2 - x ^ 2) / (2 * b)) := by
  have hder1 : HasDerivAt (fun x ↦ 2 * b / (b + x)) _ x :=
    (hasDerivAt_const _ (2 * b)).fun_div ((hasDerivAt_id' _).const_add b) (by positivity)
  have hder2 : HasDerivAt (fun x ↦ mu * w * (b ^ 2 - x ^ 2) / (2 * b)) _ x :=
    ((((hasDerivAt_id' _).fun_pow 2).const_sub (b ^ 2)).const_mul (mu * w)).div_const (2 * b)
  rw [hder1.deriv, hder2.deriv]
  grind

/-- For the quartic well and x ≠ b, the integrand mu·w/p − 1/(b − x) of A reduces to 1/(b + x). -/
theorem prefactor_integrand_eq_one_div_add (x b mu w : ℝ) (hx : 0 < x) (hb : 0 < b) (hmu : 0 < mu) (hw : 0 < w)
    (hne : mu * w * (b ^ 2 - x ^ 2) / (2 * b) ≠ 0) (hne1 : b - x ≠ 0) :
    mu * w / (mu * w * (b ^ 2 - x ^ 2) / (2 * b)) - 1 / (b - x) = 1 / (b + x) := by
  grind

end SemiclassicalGroundStateInTheQuartic
